import Mathlib

/-!
# Gelation and shear modulus of an A₄ + B₂ network

Four-armed crosslinkers A₄ react with two-ended linkers B₂, each A group bonding to one B. Like groups are equally reactive, groups react independently, and the infinite sample has no finite loops. Here rr is the number of A groups per B group, p the reacted fraction of A, and a = rr·p² the probability that an A group leads through a link (a doubly reacted linker) to another crosslinker. P is the probability that the branch attached through an A group is finite, and q = 1−P. Past the gel point (a > 1/3), 1/a = 1+P+P². Active junctions are crosslinkers with at least three infinite branches; active strands are chains of links joining them. For a phantom network of Gaussian strands, the shear modulus is RT[A₄]·g, where g is the gel's excess of strands over junctions per crosslinker.
-/

open Real

namespace GelationAndShearModulusOfAn

/-- The difference between the two sides of the fixed-point equation 1 − a + aP³ = P factorizes as (1 − P)(1 − a(1 + P + P²)). -/
theorem finite_branch_fixed_point_factorization (P a : ℝ) (hP : 0 < P) (ha : 0 < a) :
    1 - a + a * P ^ 3 - P = (1 - P) * (1 - a * (1 + P + P ^ 2)) := by
  ring

/-- With P = 1 − q, the expression 1 + P + P² for 1/a past the gel point becomes 3 − 3q + q². -/
theorem inverse_link_probability_in_terms_of_q (q : ℝ) (hq : 0 < q) :
    1 + (1 - q) + (1 - q) ^ 2 = 3 - 3 * q + q ^ 2 := by
  ring

/-- The number of linkers per crosslinker, 2/rr, times the backbone fraction (rr·p·(1 − P³))², the fraction of linkers with two infinite branches, equals 2a(1 − P³)², with a = rr·p². -/
theorem backbone_links_from_linker_fraction (P p rr : ℝ) (hP : 0 < P) (hp : 0 < p) (hrr : 0 < rr) :
    2 / rr * (rr * p * (1 - P ^ 3)) ^ 2 = 2 * rr * p ^ 2 * (1 - P ^ 3) ^ 2 := by
  field_simp

/-- With a = 1/(1 + P + P²), the number of backbone links per crosslinker counted from the linkers, 2a(1 − P³)², equals the number counted from the crosslinkers, 2(1 − P)(1 − P³). -/
theorem backbone_link_counts_agree (P : ℝ) (hP : 0 < P) :
    2 * (1 - P ^ 3) ^ 2 / (1 + P + P ^ 2) = 2 * (1 - P) * (1 - P ^ 3) := by
  field_simp
  ring

/-- The ratio of backbone links, 2(1 − P)(1 − P³), to active strands, 2(1 − P)³(1 + 2P), both per crosslinker, equals (1 + P + P²)/((1 − P)(1 + 2P)) when the denominators are nonzero. -/
theorem mean_links_per_active_strand (P : ℝ) (hP : 0 < P) (hne : 2 * (1 - P) ^ 3 * (1 + 2 * P) ≠ 0)
    (hne1 : (1 - P) * (1 + 2 * P) ≠ 0) :
    2 * (1 - P) * (1 - P ^ 3) / (2 * (1 - P) ^ 3 * (1 + 2 * P)) = (1 + P + P ^ 2) / ((1 - P) * (1 + 2 * P)) := by
  grind

/-- The contributions to g from active junctions of three strands, 2P(1 − P)³, and of four strands, (1 − P)⁴, add up to (1 − P)³(1 + P). -/
theorem strand_excess_compact_form (P : ℝ) (hP : 0 < P) :
    2 * P * (1 - P) ^ 3 + (1 - P) ^ 4 = (1 - P) ^ 3 * (1 + P) := by
  ring

/-- With a = 1/(1 + P + P²), the gel's links, 2a(1 − P⁶), minus its crosslinkers, 1 − P⁴, both per crosslinker of the sample, equal the excess 2P(1 − P)³ + (1 − P)⁴ counted from active strands and junctions. -/
theorem whole_gel_count_eq_active_count (P : ℝ) (hP : 0 < P) :
    2 * (1 - P ^ 6) / (1 + P + P ^ 2) - (1 - P ^ 4) = 2 * P * (1 - P) ^ 3 + (1 - P) ^ 4 := by
  field_simp
  ring

/-- The expression (1 − P)(1 − P − P² + P³) for g from counting the whole gel factorizes as (1 − P)³(1 + P). -/
theorem whole_gel_count_factorization (P : ℝ) (hP : 0 < P) :
    (1 - P) * (1 - P - P ^ 2 + P ^ 3) = (1 - P) ^ 3 * (1 + P) := by
  ring

/-- With a = 1/(3 − 3q + q²), the relative distance from the gel point, ε = 3a − 1, satisfies ε − q = q²(2 − q)/(3 − 3q + q²). -/
theorem gel_point_distance_minus_infinite_branch_probability (q : ℝ) (hq : 0 < q) (hne : 3 - 3 * q + q ^ 2 ≠ 0) :
    3 / (3 - 3 * q + q ^ 2) - 1 - q = q ^ 2 * (2 - q) / (3 - 3 * q + q ^ 2) := by
  grind

/-- The derivative of g = q³(2 − q) with respect to the infinite-branch probability q is 2q²(3 − 2q). -/
theorem deriv_strand_excess_wrt_q (q : ℝ) (hq : 0 < q) :
    deriv (fun q ↦ q ^ 3 * (2 - q)) q = 2 * q ^ 2 * (3 - 2 * q) := by
  have hder : HasDerivAt (fun q ↦ q ^ 3 * (2 - q)) _ q :=
    ((hasDerivAt_id' _).fun_pow 3).fun_mul ((hasDerivAt_id' _).const_sub 2)
  rw [hder.deriv]
  ring

/-- Taking dg/da = 2(1 − P³)², a = 1/(1 + P + P²) and g = (1 − P)³(1 + P), the logarithmic sensitivity (a/g)·dg/da simplifies to 2(1 + P + P²)/(1 − P²) when the denominators are nonzero. -/
theorem log_sensitivity_of_strand_excess_simplifies (P : ℝ) (hP : 0 < P) (hne : (1 + P + P ^ 2) * (1 - P) ^ 3 * (1 + P) ≠ 0)
    (hne1 : 1 - P ^ 2 ≠ 0) :
    2 * (1 - P ^ 3) ^ 2 / ((1 + P + P ^ 2) * (1 - P) ^ 3 * (1 + P)) = 2 * (1 + P + P ^ 2) / (1 - P ^ 2) := by
  grind

end GelationAndShearModulusOfAn
